import Mathlib

/-!
# Auger recombination and impact ionisation: detailed balance and excess carriers

Four equally spaced levels d, v, c, h lie at −Eg, 0, Eg, 2Eg. Auger recombination runs as c+c → v+h or c+d → v+v, and impact ionisation is the reverse. Occupations fd, fv, fc, fh are uncorrelated Fermi occupations, with quasi-Fermi level Fn for c and h, and Fp for v and d. All energies are in units of k_BT. Then xc = exp(Fn − Eg), xv = exp(Fp) and g = exp(−Eg).

For general bands, two electrons at conduction energies E1 and E2 go to a valence state at Ev and a hot conduction state at E1 + E2 − Ev.

For the carrier densities, n0 is the equilibrium electron density, nis the intrinsic density, nis²/n0 the equilibrium hole density, and d the excess density added equally to electrons and holes.
-/

open Real

namespace AugerRecombinationAndImpactIonisationDetailed

/-- For the electron process c+c ↔ v+h, the forward occupation product minus the reverse one equals the forward product times 1 − g·xv/xc. -/
theorem electron_process_net_eq_forward_mul (xc xv g fc fh fv : ℝ) (hxc : 0 < xc) (hxv : 0 < xv) (hg : 0 < g)
    (efc : fc = xc / (1 + xc)) (efh : fh = xc * g / (1 + xc * g)) (efv : fv = xv / (1 + xv)) :
    fc ^ 2 * (1 - fv) * (1 - fh) - (1 - fc) ^ 2 * fv * fh = fc ^ 2 * (1 - fv) * (1 - fh) * (1 - g * xv / xc) := by
  subst efv efh efc
  field_simp
  ring

/-- For the hole process c+d ↔ v+v, the forward occupation product minus the reverse one equals the forward product times 1 − g·xv/xc. -/
theorem hole_process_net_eq_forward_mul (xc xv g fc fd fv : ℝ) (hxc : 0 < xc) (hxv : 0 < xv) (hg : 0 < g)
    (efc : fc = xc / (1 + xc)) (efd : fd = xv / (g + xv)) (efv : fv = xv / (1 + xv)) :
    fc * fd * (1 - fv) ^ 2 - (1 - fc) * (1 - fd) * fv ^ 2 = fc * fd * (1 - fv) ^ 2 * (1 - g * xv / xc) := by
  subst efv efd efc
  field_simp
  ring

/-- With the hot state at energy E1 + E2 − Ev, the exponential factor for the reverse-to-forward ratio of a band event equals exp(−(Fn − Fp)). -/
theorem band_event_boltzmann_factor_eq_exp_neg_quasi_fermi_splitting (E1 E2 Ev Fn Fp : ℝ) :
    exp (Fp - Ev + (Fn - (E1 + E2 - Ev)) - (Fn - E1) - (Fn - E2)) = exp (-(Fn - Fp)) := by
  ring

/-- With equal excess densities d of electrons and holes, the product of the two carrier densities minus nis² equals d times the sum of n0, the equilibrium hole density and d. -/
theorem np_sub_intrinsic_sq_eq_excess_mul (n0 nis d : ℝ) (hn0 : 0 < n0) (hnis : 0 < nis) (hd : 0 < d) :
    (n0 + d) * (nis ^ 2 / n0 + d) - nis ^ 2 = d * (n0 + nis ^ 2 / n0 + d) := by
  field_simp
  ring

end AugerRecombinationAndImpactIonisationDetailed
